import Mathlib

/-!
# Hot electrons and impact ionisation in the diffusion limit

Electrons in a parabolic band of mass m are driven by a uniform, steady field. Phonon collisions randomise their direction, with an energy-independent mean free path L. The phonon energy is much smaller than G, the force on an electron times L. K is the mean energy loss per collision and u the electron energy. The distribution is f₀ + f₁ cos θ + f₂ P₂(cos θ), with θ the angle between velocity and force; f₀ is an unnormalised Maxwellian. T is the Boltzmann constant times the electron temperature.

In the first theorem, q is the velocity component along the force and p the one perpendicular to it. In the last, q is the field strength, k q² is the Boltzmann constant times the electron temperature, and W is the threshold energy above which electrons ionise with a constant mean free path, treated to lowest order in its inverse.
-/

open Real

namespace HotElectronsAndImpactIonisationIn

/-- For a Maxwellian f₀, the field term (G/(L m)) ∂f₀/∂q equals the collision term −(v/L) f₁ cos θ with f₁ = (G/T) f₀. Here v = √(p² + q²) is the speed and cos θ = q/v. -/
theorem maxwellian_field_term_eq_collision_term (T G L m p q : ℝ) (hT : 0 < T) (hG : 0 < G) (hL : 0 < L) (hm : 0 < m) (hp : 0 < p)
    (hq : 0 < q) :
    deriv (fun q ↦ exp ((-m) * (p ^ 2 + q ^ 2) / (2 * T))) q * G / (L * m) = (-(√(p ^ 2 + q ^ 2) / L)) * (G / T) * exp ((-m) * (p ^ 2 + q ^ 2) / (2 * T)) * q / √(p ^ 2 + q ^ 2) := by
  have hder : HasDerivAt (fun q ↦ exp ((-m) * (p ^ 2 + q ^ 2) / (2 * T))) _ q :=
    (((((hasDerivAt_id' _).fun_pow 2).const_add (p ^ 2)).const_mul (-m)).div_const (2 * T)).exp
  rw [hder.deriv]
  field_simp
  ring

/-- The Maxwellian f₀ = exp(−3Ku/G²) satisfies the zero-flux equation (G²/3) df₀/du + K f₀ = 0, in which diffusion in energy by the field balances the mean loss to phonons. -/
theorem maxwellian_has_zero_net_energy_flux (u G K : ℝ) (hu : 0 < u) (hG : 0 < G) (hK : 0 < K) :
    G ^ 2 / 3 * deriv (fun u ↦ exp ((-3) * K * u / G ^ 2)) u + K * exp ((-3) * K * u / G ^ 2) = 0 := by
  have hder : HasDerivAt (fun u ↦ exp ((-3) * K * u / G ^ 2)) _ u :=
    (((hasDerivAt_id' _).const_mul ((-3) * K)).div_const (G ^ 2)).exp
  rw [hder.deriv]
  field_simp
  ring

/-- With f₀ = exp(−3Ku/G²) and f₁ = (3K/G) f₀, the second-harmonic expression −(2G/3)(df₁/du − f₁/(2u)) equals ((2/3)(3K/G)² + K/u) f₀. -/
theorem second_harmonic_from_first_harmonic (u G K : ℝ) (hu : 0 < u) (hG : 0 < G) (hK : 0 < K) :
    (-2) * G / 3 * (deriv (fun u ↦ 3 * K / G * exp ((-3) * K * u / G ^ 2)) u - 3 * K / G * exp ((-3) * K * u / G ^ 2) / (2 * u)) = (2 / 3 * (3 * K / G) ^ 2 + K / u) * exp ((-3) * K * u / G ^ 2) := by
  have hder : HasDerivAt (fun u ↦ 3 * K / G * exp ((-3) * K * u / G ^ 2)) _ u :=
    (((hasDerivAt_id' _).const_mul ((-3) * K)).div_const (G ^ 2)).exp.const_mul (3 * K / G)
  rw [hder.deriv]
  field_simp
  ring

/-- For an ionisation coefficient α proportional to ((W + k q²)/q) exp(−W/(k q²)), the logarithmic field derivative d ln α / d ln q is 2x − 1 + 2/(1 + x), where x = W/(k q²). -/
theorem ionisation_coefficient_log_field_derivative (W q k : ℝ) (hW : 0 < W) (hq : 0 < q) (hk : 0 < k) :
    q * deriv (fun q ↦ log ((W + k * q ^ 2) / q * exp ((-W) / (k * q ^ 2)))) q = 2 * W / (k * q ^ 2) - 1 + 2 / (1 + W / (k * q ^ 2)) := by
  have hder : HasDerivAt (fun q ↦ log ((W + k * q ^ 2) / q * exp ((-W) / (k * q ^ 2)))) _ q :=
    ((((((hasDerivAt_id' _).fun_pow 2).const_mul k).const_add W).fun_div (hasDerivAt_id' _) (by positivity)).fun_mul ((hasDerivAt_const _ (-W)).fun_div (((hasDerivAt_id' _).fun_pow 2).const_mul k) (by positivity)).exp).log (by positivity)
  rw [hder.deriv]
  field_simp
  ring

end HotElectronsAndImpactIonisationIn
